import Mathlib

/-!
# Temperature window for chelating cobalt oxide with acetylacetone

A cobalt oxide surface is exposed to acetylacetone for a time b at a uniform temperature T. Chelation removes oxide units with the first-order rate constant k₁ = ν₁ exp(−p/(k_B T)), and bound ligands decompose with the rate constant k₂ = ν₂ exp(−q/(k_B T)), so p and q are the two energy barriers. For a tolerance 0 < ε < 1, the exposure must meet exp(−k₁b) ≤ ε and k₂b ≤ ε.

With λ = ln(1/ε), set g = ν₁/λ, v = ln(g b) and w = ln(ν₂b/ε). For positive v and w, the requirements become k_B T ≥ p/v and k_B T ≤ q/w. The logarithmic margin of chelation is ln(k₁b/λ) = v − p/(k_B T), and that of decomposition is ln(ε/(k₂b)) = q/(k_B T) − w. They are equal at k_B T = (p + q)/(v + w).
-/

open Real

namespace TemperatureWindowForChelatingCobaltOxide

/-- The upper temperature bound minus the lower one, both multiplied by k_B, equals (q v − p w)/(v w). -/
theorem temperature_window_signed_width (p q v w : ℝ) (hp : 0 < p) (hq : 0 < q) (hv : 0 < v) (hw : 0 < w) :
    q / w - p / v = (q * v - p * w) / (v * w) := by
  field_simp

/-- At k_B T = (p + q)/(v + w), the chelation margin v − p/(k_B T) equals (q v − p w)/(p + q). -/
theorem chelation_margin_at_balanced_temperature (p q v w : ℝ) (hp : 0 < p) (hq : 0 < q) (hv : 0 < v) (hw : 0 < w) :
    v - p * (v + w) / (p + q) = (q * v - p * w) / (p + q) := by
  field_simp
  ring

/-- The exposure time b times the derivative with respect to b of the lower bound p/ln(g b) on k_B T equals minus the square of this bound divided by the chelation barrier p. -/
theorem lower_temperature_bound_deriv_log_time (p g b : ℝ) (hp : 0 < p) (hg : 0 < g) (hb : 0 < b) (hne : log (g * b) ≠ 0) :
    b * deriv (fun b ↦ p / log (g * b)) b = (-(p / log (g * b)) ^ 2) / p := by
  have hder : HasDerivAt (fun b ↦ p / log (g * b)) _ b :=
    (hasDerivAt_const _ p).fun_div (((hasDerivAt_id' _).const_mul g).log (by positivity)) hne
  rw [hder.deriv]
  field_simp
  ring

end TemperatureWindowForChelatingCobaltOxide
